import Mathlib

/-!
# Fluorine atoms cleaning a silicon film from a nickel-plated duct

Fluorine atoms in plug flow (volume flow Q, no axial diffusion) etch a uniform silicon film from a nickel-plated duct of length L and perimeter P. Wall losses are first order, with coefficient k_f on the film and k_r on bare nickel.

In the first theorem, xs is the distance from the inlet, ts the laboratory time, us the gas speed, and lrs the decay length λ_r = Q/(P·k_r) of the concentration along bare nickel.

In the second, aa = L/λ_r and rr = k_r/k_f. The cleaning time, counted from the first gas's arrival at the outlet, is taken as T = t_f·(rr + exp(aa) − 1)/aa, where t_f is the number of atoms taken up by coated wall divided by the fluorine feed (atoms per unit time). At fixed feed, t_f and rr are independent of Q, while aa is proportional to 1/Q.
-/

open Real

namespace FluorineAtomsCleaningASiliconFilm

/-- For positive xs, ts, us and lrs, the particular concentration profile c = exp(−xs/lrs)·(ts − xs/us)² satisfies the plug-flow balance on bare nickel, ∂c/∂ts + us·∂c/∂xs = −(us/lrs)·c. -/
theorem delayed_quadratic_profile_satisfies_plug_flow_balance (xs ts us lrs : ℝ) (hxs : 0 < xs) (hts : 0 < ts) (hus : 0 < us) (hlrs : 0 < lrs) :
    deriv (fun ts ↦ exp ((-xs) / lrs) * (ts - xs / us) ^ 2) ts + us * deriv (fun xs ↦ exp ((-xs) / lrs) * (ts - xs / us) ^ 2) xs = (-us) / lrs * exp ((-xs) / lrs) * (ts - xs / us) ^ 2 := by
  have hder1 : HasDerivAt (fun ts ↦ exp ((-xs) / lrs) * (ts - xs / us) ^ 2) _ ts :=
    (((hasDerivAt_id' _).sub_const (xs / us)).fun_pow 2).const_mul (exp ((-xs) / lrs))
  have hder2 : HasDerivAt (fun xs ↦ exp ((-xs) / lrs) * (ts - xs / us) ^ 2) _ xs :=
    ((hasDerivAt_id' _).fun_neg.div_const lrs).exp.fun_mul ((((hasDerivAt_id' _).div_const us).const_sub ts).fun_pow 2)
  rw [hder1.deriv, hder2.deriv]
  field_simp
  ring

/-- For positive aa and rr, the derivative of the scaled cleaning time T/t_f = (rr + exp(aa) − 1)/aa with respect to aa at fixed rr, multiplied by aa², equals (aa − 1)·exp(aa) + 1 − rr. -/
theorem derivative_of_scaled_cleaning_time (aa rr : ℝ) (haa : 0 < aa) (hrr : 0 < rr) :
    aa ^ 2 * deriv (fun aa ↦ (rr + exp aa - 1) / aa) aa = (aa - 1) * exp aa + 1 - rr := by
  have hder : HasDerivAt (fun aa ↦ (rr + exp aa - 1) / aa) _ aa :=
    (((hasDerivAt_id' _).exp.const_add rr).sub_const 1).fun_div (hasDerivAt_id' _) (by positivity)
  rw [hder.deriv]
  field_simp
  ring

end FluorineAtomsCleaningASiliconFilm
